import Mathlib

/-!
# Spin uncoupling in a doublet state of a diatomic molecule: Hund's cases (a) and (b)

A diatomic molecule of fixed bond length has Hamiltonian BR² + A(L·S), with nuclear rotation R, orbital momentum L and spin S. Only one doublet electronic state, with orbital projection Lam = Λ ≥ 1, is retained. Ys and yp denote Y = A/B. For total angular momentum J ≥ Λ+½, put x = J+½, q = √(x²−Λ²), dl = δ = (Y−2)Λ/2 and rho = ρ = √(δ²+q²). The two levels are B(q²±ρ). Their eigenvectors mix the Hund's case (a) functions through an angle θ, with cos2θ = δ/ρ and sin2θ = q/ρ. The case (b) functions (Y = 0) have angle θ₀, with cos2θ₀ = −Λ/x and sin2θ₀ = q/x. Nn is the quantum number N of J−S, and wbs = cos²(θ₀−θ) is the weight of the case (b) function labelling a level.
-/

open Real

namespace SpinUncouplingInADoubletState

/-- The subtraction formula for sin 2(θ₀−θ), namely sin2θ₀ cos2θ − cos2θ₀ sin2θ, evaluates to YΛq/(2xρ). -/
theorem sin_twice_mixing_angle_from_case_b (q Lam Ys dl rho x : ℝ) (hq : 0 < q) (hLam : 0 < Lam) (hne : rho ≠ 0)
    (hne1 : 2 * x * rho ≠ 0) (edl : dl = (Ys - 2) * Lam / 2) (erho : rho = √(dl ^ 2 + q ^ 2))
    (ex : x = √(q ^ 2 + Lam ^ 2)) :
    q / x * (dl / rho) - (-Lam) / x * (q / rho) = Ys * Lam * q / (2 * x * rho) := by
  subst ex erho edl
  ring

/-- The case (b) weight ½[1 + (x² − YΛ²/2)/(xρ)] minus ½(1 − δ/ρ) equals (x − Λ)(x + YΛ/2)/(2xρ). For δ < 0, as in an inverted doublet, the subtracted term is the weight of the dominant case (a) function. -/
theorem case_b_weight_minus_case_a_weight (q Lam Ys dl rho x wbs : ℝ) (hq : 0 < q) (hLam : 0 < Lam) (hne : x * rho ≠ 0)
    (hne1 : rho ≠ 0) (hne2 : 2 * x * rho ≠ 0) (edl : dl = (Ys - 2) * Lam / 2)
    (erho : rho = √(dl ^ 2 + q ^ 2)) (ex : x = √(q ^ 2 + Lam ^ 2))
    (ewbs : wbs = (1 + (x ^ 2 - Ys * Lam ^ 2 / 2) / (x * rho)) / 2) :
    wbs - (1 - dl / rho) / 2 = (x - Lam) * (x + Ys * Lam / 2) / (2 * x * rho) := by
  subst ewbs ex erho edl
  field_simp
  ring

/-- The approximate corrections Y(Y−4)Λ²/(8x) to ρ near case (b), taken at x = N and x = N+1, add up to (Y² − 4Y)Λ²(2N+1)/(8N(N+1)). For N > Λ this sum is the approximate splitting, in units of B, between the levels J = N−½ and J = N+½. -/
theorem case_b_splitting_terms_sum (Lam Nn Ys : ℝ) (hLam : 0 < Lam) (hNn : 0 < Nn) :
    Ys * (Ys - 4) * Lam ^ 2 / (8 * Nn) + Ys * (Ys - 4) * Lam ^ 2 / (8 * (Nn + 1)) = (Ys ^ 2 - 4 * Ys) * Lam ^ 2 * (2 * Nn + 1) / (8 * Nn * (Nn + 1)) := by
  field_simp
  ring

end SpinUncouplingInADoubletState
